import Mathlib

/-!
# Peroxide loss in an SC-1 bath at constant pH

In a well-mixed model SC-1 (ammonia–peroxide) bath at constant volume, pH and temperature, peroxide is lost through H₂O₂ + HO₂⁻ → H₂O + O₂ + OH⁻ at the rate kk·[H₂O₂][HO₂⁻]. With acid–base equilibrium, the total peroxide C obeys dC/dt = −2·kk·ff·C². Here kk is the rate constant, ff = q(1 − q), q = [HO₂⁻]/C is the ionised fraction, cc is the initial total peroxide and tt is time.

Between baths at different temperatures TT but equal pH, the Arrhenius and van 't Hoff laws apply, with gas constant RR, constant activation energy EE and constant ionisation enthalpy HH of H₂O₂. Thus kk is proportional to exp(−EE/(RR·TT)), and [HO₂⁻]/[H₂O₂] = x = KK·exp(−HH/(RR·TT)), where KK is the temperature-independent prefactor of the acid dissociation constant divided by [H⁺]. Hence q = x/(1 + x) and ff = x/(1 + x)². All variables are positive.
-/

open Real

namespace PeroxideLossInAnScBath

/-- The total peroxide concentration C = cc/(1 + 2·kk·ff·cc·tt) satisfies the rate law dC/dt = −2·kk·ff·C² at every positive time. -/
theorem peroxide_concentration_satisfies_second_order_rate_law (kk cc tt ff : ℝ) (hkk : 0 < kk) (hcc : 0 < cc) (htt : 0 < tt) (hff : 0 < ff) :
    deriv (fun tt ↦ cc / (1 + 2 * kk * ff * cc * tt)) tt = (-2) * kk * ff * (cc / (1 + 2 * kk * ff * cc * tt)) ^ 2 := by
  have hder : HasDerivAt (fun tt ↦ cc / (1 + 2 * kk * ff * cc * tt)) _ tt :=
    (hasDerivAt_const _ cc).fun_div (((hasDerivAt_id' _).const_mul (2 * kk * ff * cc)).const_add 1) (by positivity)
  rw [hder.deriv]
  field_simp
  ring

/-- The fraction of peroxide lost after time tt, 1 − 1/(1 + 2·kk·ff·cc·tt), equals tt/(tt + t½), where t½ = 1/(2·kk·ff·cc) is the half-life. -/
theorem fraction_lost_in_terms_of_half_life (kk cc tt ff : ℝ) (hkk : 0 < kk) (hcc : 0 < cc) (htt : 0 < tt) (hff : 0 < ff) :
    1 - 1 / (1 + 2 * kk * ff * cc * tt) = tt / (tt + 1 / (2 * kk * ff * cc)) := by
  field_simp
  ring

end PeroxideLossInAnScBath
